import Mathlib

/-!
# Gate voltage and subthreshold swing of a depleted junctionless film

A uniformly doped semiconductor film lies between two identical gates. Its electrons form a Boltzmann gas too dilute to shape the potential (depletion approximation). Traps, holes and oxide charge are neglected.

Here d is the film thickness, qq the elementary charge, Nd the ionised donor density, es the film's absolute permittivity, Co the capacitance per area of one oxide, p0 the midplane potential, and kt the thermal energy kT. The function log is the natural logarithm.

In the first theorem, x is the position measured from the midplane, and the potential is ψ(x) = p0 − qq·Nd·x²/(2·es). By Gauss's law, the gate voltage minus the flat-band voltage equals ψ(d/2) + (es/Co)·ψ′(d/2).

In the second theorem, x is the gate voltage. Below threshold, the electron sheet density is proportional to exp(qq·x/kt), and the swing is the change in gate voltage per decade of that density.
-/

open Real

namespace GateVoltageAndSubthresholdSwingOf

/-- For the parabolic potential of the depleted film, the interface potential plus the oxide term (es/Co)·ψ′(d/2) equals the midplane potential p0 minus the drop qq·Nd·d²/(8·es) in the film and the drop qq·Nd·d/(2·Co) in one oxide. -/
theorem gate_voltage_for_parabolic_potential (d qq Nd es Co p0 : ℝ) (hd : 0 < d) (hqq : 0 < qq) (hNd : 0 < Nd) (hes : 0 < es)
    (hCo : 0 < Co) :
    p0 - qq * Nd * (d / 2) ^ 2 / (2 * es) + es / Co * deriv (fun x ↦ p0 - qq * Nd * x ^ 2 / (2 * es)) (d / 2) = p0 - qq * Nd * d ^ 2 / (8 * es) - qq * Nd * d / (2 * Co) := by
  have hder : HasDerivAt (fun x ↦ p0 - qq * Nd * x ^ 2 / (2 * es)) _ (d / 2) :=
    ((((hasDerivAt_id' _).fun_pow 2).const_mul (qq * Nd)).div_const (2 * es)).const_sub p0
  rw [hder.deriv]
  field_simp
  ring

/-- At a positive voltage x, the reciprocal of the derivative of log₁₀ exp(qq·x/kt) with respect to x, assumed nonzero, equals (kt/qq)·ln 10. This is the voltage swing per decade of the Boltzmann factor. -/
theorem voltage_swing_per_decade_of_boltzmann_factor (x qq kt : ℝ) (hx : 0 < x) (hqq : 0 < qq) (hkt : 0 < kt)
    (hne : deriv (fun x ↦ log (exp (qq * x / kt)) / log 10) x ≠ 0) (hne1 : log 10 ≠ 0) :
    1 / deriv (fun x ↦ log (exp (qq * x / kt)) / log 10) x = kt * log 10 / qq := by
  have hder : HasDerivAt (fun x ↦ log (exp (qq * x / kt)) / log 10) _ x :=
    ((((hasDerivAt_id' _).const_mul qq).div_const kt).exp.log (by positivity)).div_const (log 10)
  rw [hder.deriv]
  field_simp

end GateVoltageAndSubthresholdSwingOf
